import Mathlib

/-!
# Ballistic current of a gated sheet as a function of the effective mass

Electrons cross a gated sheet from source to drain without scattering, at zero temperature. One parabolic, spin-degenerate subband is occupied, and the drain voltage is high enough that only the source fills states at the top of the barrier. The gate alone controls the potential there.

q is the elementary charge, gs the number of equivalent occupied valleys, hb the reduced Planck constant ħ, ms the isotropic effective mass, and Cs the insulator capacitance per area. Vs is the gate voltage in excess of the value that aligns the subband edge at the barrier top with the source Fermi level. Ebal is the energy of that Fermi level above this edge.

x and y are effective masses divided by πħ²·Cs/(gs·q²), the mass of maximum current at fixed Cs, gs and Vs.
-/

open Real

namespace BallisticCurrentOfAGatedSheet

/-- With the stated closed form for Ebal, the voltage Ebal/q and the voltage across the insulator due to the mobile charge add up to the overdrive Vs. -/
theorem fermi_energy_satisfies_gate_charge_balance (q gs hb ms Cs Vs Ebal : ℝ) (hq : 0 < q) (hgs : 0 < gs) (hhb : 0 < hb) (hms : 0 < ms)
    (hCs : 0 < Cs) (hVs : 0 < Vs)
    (eEbal : Ebal = q * Vs / (1 + q ^ 2 * gs * ms / (2 * π * hb ^ 2 * Cs))) :
    Ebal / q + q * gs * ms * Ebal / (2 * π * hb ^ 2 * Cs) = Vs := by
  subst eEbal
  field_simp

/-- The sheet density at the barrier top, proportional to x/(2 + x), has the logarithmic slope 2/(2 + x) with respect to the mass ratio x. -/
theorem log_slope_of_sheet_density (x : ℝ) (hx : 0 < x) :
    x * deriv (fun x ↦ log (x / (2 + x))) x = 2 / (2 + x) := by
  have hder : HasDerivAt (fun x ↦ log (x / (2 + x))) _ x :=
    ((hasDerivAt_id' _).fun_div ((hasDerivAt_id' _).const_add 2) (by positivity)).log (by positivity)
  rw [hder.deriv]
  field_simp
  ring

/-- The mean electron velocity at the barrier top, proportional to 1/√(x(2 + x)), has the logarithmic slope −(1 + x)/(2 + x) with respect to the mass ratio x. -/
theorem log_slope_of_mean_velocity (x : ℝ) (hx : 0 < x) :
    x * deriv (fun x ↦ (-log (x * (2 + x))) / 2) x = (-(1 + x)) / (2 + x) := by
  have hder : HasDerivAt (fun x ↦ (-log (x * (2 + x))) / 2) _ x :=
    (((hasDerivAt_id' _).fun_mul ((hasDerivAt_id' _).const_add 2)).log (by positivity)).fun_neg.div_const 2
  rw [hder.deriv]
  field_simp
  ring

/-- The current relative to its maximum, √(27x/(2 + x)³), has the logarithmic slope (1 − x)/(2 + x) with respect to the mass ratio x. -/
theorem log_slope_of_current (x : ℝ) (hx : 0 < x) :
    x * deriv (fun x ↦ log (27 * x / (2 + x) ^ 3) / 2) x = (1 - x) / (2 + x) := by
  have hder : HasDerivAt (fun x ↦ log (27 * x / (2 + x) ^ 3) / 2) _ x :=
    ((((hasDerivAt_id' _).const_mul 27).fun_div (((hasDerivAt_id' _).const_add 2).fun_pow 3) (by positivity)).log (by positivity)).div_const 2
  rw [hder.deriv]
  field_simp
  ring

/-- The derivative of the current's logarithmic slope (1 − x)/(2 + x) with respect to ln x is −3x/(2 + x)². -/
theorem log_derivative_of_current_slope (x : ℝ) (hx : 0 < x) :
    x * deriv (fun x ↦ (1 - x) / (2 + x)) x = (-3) * x / (2 + x) ^ 2 := by
  have hder : HasDerivAt (fun x ↦ (1 - x) / (2 + x)) _ x :=
    ((hasDerivAt_id' _).const_sub 1).fun_div ((hasDerivAt_id' _).const_add 2) (by positivity)
  rw [hder.deriv]
  ring

/-- The difference x(2 + y)³ − y(2 + x)³, which is zero when the mass ratios x and y give the same current, is the product of x − y and 8 − xy(x + y + 6). -/
theorem equal_current_difference_factorization (x y : ℝ) (hx : 0 < x) (hy : 0 < y) :
    x * (2 + y) ^ 3 - y * (2 + x) ^ 3 = (x - y) * (8 - x * y * (x + y + 6)) := by
  ring

end BallisticCurrentOfAGatedSheet
